import Mathlib

/-!
# Deprotection kinetics of a chemically amplified resist whose protected and product sites compete for acid

During the bake of a chemically amplified resist, protected sites (density Mx, initially N0) and product sites (density Px = N0 − Mx) bind acid at equilibrium, at most one molecule each, with association constants Ks and Kp. The total acid density Ht is conserved; hh is the free acid density. Occupied protected sites cleave into product sites with rate constant kk; tt is time.

For scarce acid (Ks·Ht, Kp·Ht ≪ 1), hh = Ht/(1 + Ks·Mx + Kp·Px), and the deprotection law is yy + g(yy) = kk·Ks·Ht·tt, where yy = ln(N0/Mx) and the binding correction is g(yy) = Kp·N0·yy + (Ks − Kp)·N0·(1 − exp(−yy)).

The meanings of a1 and a2 vary. In theorems containing yy, they are the binding terms Ks·N0 and Kp·N0; in the theorem containing Px, the effective constants Ks/(1 + Ks·hh) and Kp/(1 + Kp·hh); elsewhere, Ks and Kp.
-/

open Real

namespace DeprotectionKineticsOfAChemicallyAmplified

/-- The density of acid bound to protected sites, Bs = a1·hh·Mx/(1 + a1·hh), satisfies the mass-action relation a1·hh·(Mx − Bs) = Bs, where a1 = Ks. -/
theorem bound_acid_density_satisfies_mass_action (a1 hh Mx : ℝ) (ha1 : 0 < a1) (hhh : 0 < hh) (hMx : 0 < Mx) :
    a1 * hh * (Mx - a1 * hh * Mx / (1 + a1 * hh)) = a1 * hh * Mx / (1 + a1 * hh) := by
  field_simp
  ring

/-- With the scarce-acid free density hh = Ht/(1 + a1·Mx + a2·(N0 − Mx)), the cleavage rate kk·a1·hh·Mx equals kk·a1·Ht·Mx/(1 + a2·N0 + (a1 − a2)·Mx), where a1 = Ks and a2 = Kp. -/
theorem scarce_acid_cleavage_rate_regrouped (a1 a2 N0 Ht kk Mx : ℝ) (ha1 : 0 < a1) (ha2 : 0 < a2) (hN0 : 0 < N0) (hHt : 0 < Ht)
    (hkk : 0 < kk) (hMx : 0 < Mx) (hne : 1 + a1 * Mx + a2 * (N0 - Mx) ≠ 0)
    (hne1 : 1 + a2 * N0 + (a1 - a2) * Mx ≠ 0) :
    kk * a1 * Mx * Ht / (1 + a1 * Mx + a2 * (N0 - Mx)) = kk * a1 * Ht * Mx / (1 + a2 * N0 + (a1 - a2) * Mx) := by
  ring

/-- The left side of the deprotection law, (1 + a2)·yy + (a1 − a2)·(1 − exp(−yy)), has derivative 1 + a1·f + a2·(1 − f) with respect to yy. Here f = exp(−yy) is the surviving fraction, a1 = Ks·N0 and a2 = Kp·N0. -/
theorem slope_of_deprotection_law (yy a1 a2 : ℝ) (hyy : 0 < yy) (ha1 : 0 < a1) (ha2 : 0 < a2) :
    deriv (fun yy ↦ (1 + a2) * yy + (a1 - a2) * (1 - exp (-yy))) yy = 1 + a1 * exp (-yy) + a2 * (1 - exp (-yy)) := by
  have hder : HasDerivAt (fun yy ↦ (1 + a2) * yy + (a1 - a2) * (1 - exp (-yy))) _ yy :=
    ((hasDerivAt_id' _).const_mul (1 + a2)).fun_add (((hasDerivAt_id' _).fun_neg.exp.const_sub 1).const_mul (a1 - a2))
  rw [hder.deriv]
  ring

/-- When both kinds of site have the same association constant a1, the single exponential Mx = N0·exp(−kk·a1·Ht·tt/(1 + a1·N0)) satisfies the scarce-acid rate equation dMx/dtt = −kk·a1·Ht·Mx/(1 + a1·Mx + a1·(N0 − Mx)). -/
theorem exponential_decay_solves_rate_equation_for_equal_binding (a1 N0 Ht kk tt : ℝ) (ha1 : 0 < a1) (hN0 : 0 < N0) (hHt : 0 < Ht) (hkk : 0 < kk)
    (htt : 0 < tt)
    (hne : 1 + a1 * (N0 * exp ((-kk) * a1 * Ht * tt / (1 + a1 * N0))) + a1 * (N0 - N0 * exp ((-kk) * a1 * Ht * tt / (1 + a1 * N0))) ≠ 0) :
    deriv (fun tt ↦ N0 * exp ((-kk) * a1 * Ht * tt / (1 + a1 * N0))) tt = (-kk) * a1 * Ht * (N0 * exp ((-kk) * a1 * Ht * tt / (1 + a1 * N0))) / (1 + a1 * (N0 * exp ((-kk) * a1 * Ht * tt / (1 + a1 * N0))) + a1 * (N0 - N0 * exp ((-kk) * a1 * Ht * tt / (1 + a1 * N0)))) := by
  have hder : HasDerivAt (fun tt ↦ N0 * exp ((-kk) * a1 * Ht * tt / (1 + a1 * N0))) _ tt :=
    (((hasDerivAt_id' _).const_mul ((-kk) * a1 * Ht)).div_const (1 + a1 * N0)).exp.const_mul N0
  rw [hder.deriv]
  ring

/-- The derivative of the binding correction g with respect to yy is the mean of the binding terms a1 = Ks·N0 and a2 = Kp·N0, weighted by the surviving fraction exp(−yy) and the converted fraction 1 − exp(−yy), respectively. -/
theorem slope_of_binding_correction_is_weighted_mean (yy a1 a2 : ℝ) (hyy : 0 < yy) (ha1 : 0 < a1) (ha2 : 0 < a2) :
    deriv (fun yy ↦ a2 * yy + (a1 - a2) * (1 - exp (-yy))) yy = a1 * exp (-yy) + a2 * (1 - exp (-yy)) := by
  have hder : HasDerivAt (fun yy ↦ a2 * yy + (a1 - a2) * (1 - exp (-yy))) _ yy :=
    ((hasDerivAt_id' _).const_mul a2).fun_add (((hasDerivAt_id' _).fun_neg.exp.const_sub 1).const_mul (a1 - a2))
  rw [hder.deriv]
  ring

/-- With bound acid densities a1·hh·Mx on protected sites and a2·hh·Px on product sites, where a1 and a2 are the effective constants, the ratio of total acid (free plus bound) to acid on protected sites is 1 + (1 + a2·Px)/(a1·Mx). -/
theorem ratio_of_total_acid_to_acid_on_protected_sites (a1 a2 hh Mx Px : ℝ) (ha1 : 0 < a1) (ha2 : 0 < a2) (hhh : 0 < hh) (hMx : 0 < Mx)
    (hPx : 0 < Px) :
    (hh + a1 * hh * Mx + a2 * hh * Px) / (a1 * hh * Mx) = 1 + (1 + a2 * Px) / (a1 * Mx) := by
  field_simp
  ring

end DeprotectionKineticsOfAChemicallyAmplified
